import Mathlib

/-!
# Critical-edge logical effort of alternately skewed inverters

In a chain of CMOS inverters, one critical edge makes the outputs rise and fall alternately. A conducting transistor is modelled as a resistor inversely proportional to its width, and its capacitances are constant and proportional to its width. mu is the ratio of n-channel to p-channel conductance at equal width. A reference inverter has a p-channel transistor mu times as wide as its n-channel one, so both edges have equal drive. In a skewed inverter, the transistor that drives the critical edge keeps its reference width, and the other has s times its reference width. The logical effort of an edge is the inverter's input capacitance divided by that of a reference inverter with equal drive on that edge. For the critical edge it is gr if the output rises and gf if it falls. G2 is the critical-edge logical effort of two successive stages, one of each kind.
-/

open Real

namespace CriticalEdgeLogicalEffortOfAlternately

/-- The logical effort of the rising-output stage exceeds that of the falling-output stage by (μ − 1)(1 − s)/(1 + μ), a difference that can be negative or zero. -/
theorem rising_sub_falling_effort (mu s gf gr : ℝ) (hmu : 0 < mu) (hs : 0 < s) (egf : gf = (1 + s * mu) / (1 + mu))
    (egr : gr = (mu + s) / (1 + mu)) :
    gr - gf = (mu - 1) * (1 - s) / (1 + mu) := by
  subst egr egf
  ring

/-- The logical efforts of the rising-output and falling-output stages multiply to the pair's effort G2 = (μ + s)(1 + sμ)/(1 + μ)². -/
theorem rising_mul_falling_effort_eq_pair_effort (mu s G2 gf gr : ℝ) (hmu : 0 < mu) (hs : 0 < s)
    (eG2 : G2 = (mu + s) * (1 + s * mu) / (1 + mu) ^ 2) (egf : gf = (1 + s * mu) / (1 + mu))
    (egr : gr = (mu + s) / (1 + mu)) :
    gr * gf = G2 := by
  subst egr egf eG2
  field_simp

/-- The pair's logical effort differs from 1 by 1 − G2 = (1 − s)(1 + μ² + μ(1 + s))/(1 + μ)². -/
theorem one_sub_pair_effort (mu s G2 : ℝ) (hmu : 0 < mu) (hs : 0 < s)
    (eG2 : G2 = (mu + s) * (1 + s * mu) / (1 + mu) ^ 2) :
    1 - G2 = (1 - s) * (1 + mu ^ 2 + mu * (1 + s)) / (1 + mu) ^ 2 := by
  subst eG2
  field_simp
  ring

/-- The derivative of the pair's logical effort with respect to s, at fixed μ, is (1 + μ² + 2μs)/(1 + μ)². -/
theorem deriv_pair_effort_wrt_skew (mu s : ℝ) (hmu : 0 < mu) (hs : 0 < s) :
    deriv (fun s ↦ (mu + s) * (1 + s * mu) / (1 + mu) ^ 2) s = (1 + mu ^ 2 + 2 * mu * s) / (1 + mu) ^ 2 := by
  have hder : HasDerivAt (fun s ↦ (mu + s) * (1 + s * mu) / (1 + mu) ^ 2) _ s :=
    (((hasDerivAt_id' _).const_add mu).fun_mul (((hasDerivAt_id' _).mul_const mu).const_add 1)).div_const ((1 + mu) ^ 2)
  rw [hder.deriv]
  ring

/-- The logical efforts of the rising-output and falling-output stages add up to 1 + s, whatever the conductance ratio μ. -/
theorem rising_add_falling_effort (mu s gf gr : ℝ) (hmu : 0 < mu) (hs : 0 < s) (egf : gf = (1 + s * mu) / (1 + mu))
    (egr : gr = (mu + s) / (1 + mu)) :
    gr + gf = 1 + s := by
  subst egr egf
  field_simp
  ring

end CriticalEdgeLogicalEffortOfAlternately
